import Mathlib

/-!
# Electrostatic relay: speed during the drive and holding threshold

A plate of mass m and area A hangs on a linear spring of stiffness k and faces a fixed electrode across a gap g, forming a parallel-plate capacitor without fringe fields. It starts from rest with the spring unstrained and is driven without damping at constant voltage V. The symbol bs is the drive strength ε₀AV²/(kg³). In the first two theorems u = x/g is the displacement x towards the electrode as a fraction of the gap. With ω = √(k/m), the speed v during the drive obeys v²/(ω²g²) = bs·u/(1 − u) − u². In the last theorem u = x_c/g is instead the travel x_c to the contact as a fraction of the gap. A voltage V_h holds the plate at the contact if ε₀AV_h²/(kg³) is at least the holding threshold 2u(1 − u)².
-/

open Real

namespace ElectrostaticRelaySpeedDuringTheDrive

/-- For bs > 0, u > 0 and u ≠ 1, the derivative with respect to u of half the scaled squared speed, (bs·u/(1 − u) − u²)/2, is bs/(2(1 − u)²) − u. This is the electrostatic attraction minus the spring force, in units of k·g. -/
theorem deriv_half_scaled_speed_sq_eq_scaled_net_force (u bs : ℝ) (hu : 0 < u) (hbs : 0 < bs) (hne : 1 - u ≠ 0) (hne1 : 2 * (1 - u) ^ 2 ≠ 0) :
    deriv (fun u ↦ (bs * u / (1 - u) - u ^ 2) / 2) u = bs / (2 * (1 - u) ^ 2) - u := by
  have hder : HasDerivAt (fun u ↦ (bs * u / (1 - u) - u ^ 2) / 2) _ u :=
    ((((hasDerivAt_id' _).const_mul bs).fun_div ((hasDerivAt_id' _).const_sub 1) hne).fun_sub ((hasDerivAt_id' _).fun_pow 2)).div_const 2
  rw [hder.deriv]
  field_simp
  ring

/-- At drive strength 1/4, and for u > 0 with u ≠ 1, the scaled squared speed u/(4(1 − u)) − u² equals u(1 − 2u)²/(4(1 − u)). -/
theorem scaled_speed_sq_factors_at_drive_strength_one_quarter (u : ℝ) (hu : 0 < u) (hne : 4 * (1 - u) ≠ 0) :
    u / (4 * (1 - u)) - u ^ 2 = u * (1 - 2 * u) ^ 2 / (4 * (1 - u)) := by
  grind

/-- For u > 0, the derivative of the holding threshold 2u(1 − u)² with respect to the relative travel u is 2(1 − u)(1 − 3u). -/
theorem deriv_holding_threshold_wrt_relative_travel (u : ℝ) (hu : 0 < u) :
    deriv (fun u ↦ 2 * u * (1 - u) ^ 2) u = 2 * (1 - u) * (1 - 3 * u) := by
  have hder : HasDerivAt (fun u ↦ 2 * u * (1 - u) ^ 2) _ u :=
    ((hasDerivAt_id' _).const_mul 2).fun_mul (((hasDerivAt_id' _).const_sub 1).fun_pow 2)
  rw [hder.deriv]
  ring

end ElectrostaticRelaySpeedDuringTheDrive
